import Mathlib

/-!
# Local localisation length of a critical quantum Hall strip at finite separation

Noninteracting, phase-coherent electrons at a quantum Hall plateau transition occupy an infinite strip of width L with reflecting edges. Conformal invariance is assumed. Let g be the squared amplitude between two edge points at longitudinal separation x. Taking its disorder-averaged moments as two-point functions of primary boundary fields gives ⟨ln g⟩ = const − 2d·ln ρ, where d = α_s − 2 > 0 and α_s is the boundary exponent. The effective distance ρ is (2L/π)·sinh(πx/(2L)) for points on the same edge and (2L/π)·cosh(πx/(2L)) for points on opposite edges. The local localisation length ξ is defined by 2/ξ = −∂⟨ln g⟩/∂x, so that L/ξ = (L/2)·∂(2d·ln ρ)/∂x. For points on the same edge, ξ divided by its long-distance value 2L/(πd) is tanh(πx/(2L)) = (1 − w)/(1 + w), where w = exp(−πx/L).
-/

open Real

namespace LocalLocalisationLengthOfACritical

/-- For w > 0, the ratio (1 − w)/(1 + w) of the same-edge local localisation length to its long-distance value equals 1, plus the first correction −2w, plus the remainder 2w²/(1 + w). -/
theorem same_edge_length_ratio_eq_first_order_plus_remainder (w : ℝ) (hw : 0 < w) :
    (1 - w) / (1 + w) = 1 - 2 * w + 2 * w ^ 2 / (1 + w) := by
  field_simp
  ring

/-- For positive x, L and d, and the opposite-edge effective distance ρ = (2L/π)·cosh(πx/(2L)), the dimensionless inverse local localisation length (L/2)·∂(2d·ln ρ)/∂x equals (πd/2)·tanh(πx/(2L)). -/
theorem opposite_edge_inverse_local_length_eq_tanh (x L d : ℝ) (hx : 0 < x) (hL : 0 < L) (hd : 0 < d) :
    L / 2 * deriv (fun x ↦ 2 * d * log (2 * L / π * cosh (π * x / (2 * L)))) x = π * d / 2 * tanh (π * x / (2 * L)) := by
  have hder : HasDerivAt (fun x ↦ 2 * d * log (2 * L / π * cosh (π * x / (2 * L)))) _ x :=
    (((((hasDerivAt_id' _).const_mul π).div_const (2 * L)).cosh.const_mul (2 * L / π)).log (by positivity)).const_mul (2 * d)
  rw [hder.deriv]
  rw [Real.tanh_eq_sinh_div_cosh]
  field_simp

end LocalLocalisationLengthOfACritical
